import Mathlib

/-!
# Self-heating in a thin-film SOI MOSFET

A silicon-on-insulator MOSFET at fixed gate voltage is heated by its own power, drain current times drain voltage. In the steady state its channel is warmer than the surroundings by this power times the thermal resistance rt.

At the operating point, i0 is the current, v0 the drain voltage, gi the derivative of current by drain voltage at fixed temperature, aa that by temperature at fixed voltages, and Ds = 1 − aa·rt·v0. The time constant tt is rt times the heat capacity. At time t after a small drain-voltage step, th is the temperature change per unit voltage. St is gi minus the steady-state output conductance.

In a special case the current Iq is Bq/Tq, with channel temperature Tq, ambient temperature ta, drain voltage v, Bq = u·(1 + p·v) and constants u and p. Here aq = −Iq/Tq is the temperature derivative at fixed voltages.
-/

open Real

namespace SelfHeatingInAThinFilm

/-- After a small step of the drain voltage, the exponential approach of the channel temperature to its new value satisfies the linearized heat balance, with the current responding to both voltage and temperature. -/
theorem step_heating_satisfies_linearized_heat_balance (i0 v0 rt gi tt t aa Ds th : ℝ) (hi0 : 0 < i0) (hv0 : 0 < v0) (hrt : 0 < rt)
    (hgi : 0 < gi) (htt : 0 < tt) (ht : 0 < t) (hne : Ds ≠ 0) (hne1 : 1 - aa * rt * v0 ≠ 0)
    (eDs : Ds = 1 - aa * rt * v0)
    (eth : th = rt * (i0 + v0 * gi) / Ds * (1 - exp ((-Ds) * t / tt))) :
    tt * deriv (fun t ↦ rt * (i0 + v0 * gi) / (1 - aa * rt * v0) * (1 - exp ((-(1 - aa * rt * v0)) * t / tt))) t + th = rt * (v0 * (gi + aa * th) + i0) := by
  subst eth eDs
  have hder : HasDerivAt (fun t ↦ rt * (i0 + v0 * gi) / (1 - aa * rt * v0) * (1 - exp ((-(1 - aa * rt * v0)) * t / tt))) _ t :=
    ((((hasDerivAt_id' _).const_mul (-(1 - aa * rt * v0))).div_const tt).exp.const_sub 1).const_mul (rt * (i0 + v0 * gi) / (1 - aa * rt * v0))
  rw [hder.deriv]
  grind

/-- The thermal resistance equals the conductance step St divided by −aa·(i0 + v0·(gi − St)), where gi − St is the steady-state output conductance. -/
theorem thermal_resistance_from_conductance_step (i0 v0 rt gi aa Ds St : ℝ) (hi0 : 0 < i0) (hv0 : 0 < v0) (hrt : 0 < rt) (hgi : 0 < gi)
    (hne : Ds ≠ 0) (hne1 : (-aa) * (i0 + v0 * (gi - St)) ≠ 0) (eDs : Ds = 1 - aa * rt * v0)
    (eSt : St = (-aa) * rt * (i0 + v0 * gi) / Ds) :
    St / ((-aa) * (i0 + v0 * (gi - St))) = rt := by
  subst eSt eDs
  grind

/-- For a current inversely proportional to the channel temperature, the derivative of the self-heated steady-state current with respect to ambient temperature is aq/(1 − aq·rt·v). -/
theorem ambient_sensitivity_for_current_inverse_to_temperature (rt u v p ta Bq Iq Tq aq : ℝ) (hrt : 0 < rt) (hu : 0 < u) (hv : 0 < v) (hp : 0 < p)
    (hta : 0 < ta) (hne : Tq ≠ 0) (hne1 : 1 - aq * rt * v ≠ 0) (eBq : Bq = u * (1 + p * v))
    (eIq : Iq = (√(ta ^ 2 + 4 * rt * v * Bq) - ta) / (2 * rt * v))
    (eTq : Tq = ta + rt * v * Iq) (eaq : aq = (-Iq) / Tq) :
    deriv (fun ta ↦ (√(ta ^ 2 + 4 * rt * v * (u * (1 + p * v))) - ta) / (2 * rt * v)) ta = aq / (1 - aq * rt * v) := by
  subst eaq eTq eIq eBq
  have hder : HasDerivAt (fun ta ↦ (√(ta ^ 2 + 4 * rt * v * (u * (1 + p * v))) - ta) / (2 * rt * v)) _ ta :=
    (((((hasDerivAt_id' _).fun_pow 2).add_const (4 * rt * v * (u * (1 + p * v)))).sqrt (by positivity)).fun_sub (hasDerivAt_id' _)).div_const (2 * rt * v)
  rw [hder.deriv]
  grind

end SelfHeatingInAThinFilm
